import Mathlib

/-!
# Nucleation of a silicide in a graded Ni–Si layer

A Ni–Si layer has a frozen nickel fraction c = c₀ + Gx, with x measured from the midplane and gradient G = span/thickness. A spherical silicide nucleus inside it gains free energy g − (a/2)(c − c₀)² per volume and costs s per interface area; strain is omitted. Forming one of radius R on the midplane takes work W = 4πsR² − (4π/3)gR³ + (2π/15)aG²R⁵, so dW/dR = 4πRf with f = 2s − gR + aG²R³/6. The critical nucleus is W's local maximum; Rm is the radius minimizing f.

The data are the barrier w and critical radius r at G = 0, and the threshold thickness l where the critical nucleus disappears for composition span d. From these, s, g and a are inferred as sF, gF and aF. LF is the threshold thickness for a second layer of span d2.
-/

open Real

namespace NucleationOfASilicideInA

/-- In the uniform mixture, G = 0, the factor f in dW/dR vanishes at the radius 2s/g. -/
theorem uniform_mixture_slope_factor_vanishes_at_critical_radius (g a s : ℝ) (hg : 0 < g) (ha : 0 < a) (hs : 0 < s) :
    2 * s - g * (2 * s / g) + a * 0 ^ 2 * (2 * s / g) ^ 3 / 6 = 0 := by
  field_simp
  ring

/-- In the uniform mixture, the work of forming a nucleus of radius 2s/g is 16πs³/(3g²). -/
theorem uniform_mixture_work_at_critical_radius (g a s : ℝ) (hg : 0 < g) (ha : 0 < a) (hs : 0 < s) :
    4 * π * s * (2 * s / g) ^ 2 - 4 * π * g * (2 * s / g) ^ 3 / 3 + 2 * π * a * 0 ^ 2 * (2 * s / g) ^ 5 / 15 = 16 * π * s ^ 3 / (3 * g ^ 2) := by
  field_simp
  ring

/-- With sF = 3w/(4πr²) and gF = 3w/(2πr³), the critical radius 2sF/gF of the uniform mixture equals r. -/
theorem inferred_parameters_reproduce_critical_radius (w r gF sF : ℝ) (hw : 0 < w) (hr : 0 < r) (egF : gF = 3 * w / (2 * π * r ^ 3))
    (esF : sF = 3 * w / (4 * π * r ^ 2)) :
    2 * sF / gF = r := by
  subst esF egF
  field_simp
  ring

/-- With sF = 3w/(4πr²) and gF = 3w/(2πr³), the barrier 16π·sF³/(3gF²) of the uniform mixture equals w. -/
theorem inferred_parameters_reproduce_barrier (w r gF sF : ℝ) (hw : 0 < w) (hr : 0 < r) (egF : gF = 3 * w / (2 * π * r ^ 3))
    (esF : sF = 3 * w / (4 * π * r ^ 2)) :
    16 * π * sF ^ 3 / (3 * gF ^ 2) = w := by
  subst esF egF
  field_simp
  ring

/-- At fixed r, the inferred interface energy sF = 3w/(4πr²) has logarithmic derivative ∂ln sF/∂ln w = 1 with respect to the barrier. -/
theorem interface_energy_log_sensitivity_to_barrier_eq_one (w r sF : ℝ) (hw : 0 < w) (hr : 0 < r) (esF : sF = 3 * w / (4 * π * r ^ 2)) :
    w * deriv (fun w ↦ 3 * w / (4 * π * r ^ 2)) w / sF = 1 := by
  subst esF
  have hder : HasDerivAt (fun w ↦ 3 * w / (4 * π * r ^ 2)) _ w :=
    ((hasDerivAt_id' _).const_mul 3).div_const (4 * π * r ^ 2)
  rw [hder.deriv]
  field_simp

/-- At fixed r, the inferred free-energy gain per volume at c₀, gF = 3w/(2πr³), has logarithmic derivative ∂ln gF/∂ln w = 1 with respect to the barrier. -/
theorem volume_gain_log_sensitivity_to_barrier_eq_one (w r gF : ℝ) (hw : 0 < w) (hr : 0 < r) (egF : gF = 3 * w / (2 * π * r ^ 3)) :
    w * deriv (fun w ↦ 3 * w / (2 * π * r ^ 3)) w / gF = 1 := by
  subst egF
  have hder : HasDerivAt (fun w ↦ 3 * w / (2 * π * r ^ 3)) _ w :=
    ((hasDerivAt_id' _).const_mul 3).div_const (2 * π * r ^ 3)
  rw [hder.deriv]
  field_simp

/-- At fixed r, l and d, the inferred composition coefficient aF = 4wl²/(3πr⁵d²) has logarithmic derivative ∂ln aF/∂ln w = 1 with respect to the barrier. -/
theorem composition_coefficient_log_sensitivity_to_barrier_eq_one (w r l d aF : ℝ) (hw : 0 < w) (hr : 0 < r) (hl : 0 < l) (hd : 0 < d)
    (eaF : aF = 4 * w * l ^ 2 / (3 * π * r ^ 5 * d ^ 2)) :
    w * deriv (fun w ↦ 4 * w * l ^ 2 / (3 * π * r ^ 5 * d ^ 2)) w / aF = 1 := by
  subst eaF
  have hder : HasDerivAt (fun w ↦ 4 * w * l ^ 2 / (3 * π * r ^ 5 * d ^ 2)) _ w :=
    (((hasDerivAt_id' _).const_mul 4).mul_const (l ^ 2)).div_const (3 * π * r ^ 5 * d ^ 2)
  rw [hder.deriv]
  field_simp

/-- At fixed w, r and d, the inferred composition coefficient aF = 4wl²/(3πr⁵d²) has logarithmic derivative ∂ln aF/∂ln l = 2 with respect to the threshold thickness. -/
theorem composition_coefficient_log_sensitivity_to_threshold_thickness_eq_two (w r l d aF : ℝ) (hw : 0 < w) (hr : 0 < r) (hl : 0 < l) (hd : 0 < d)
    (eaF : aF = 4 * w * l ^ 2 / (3 * π * r ^ 5 * d ^ 2)) :
    l * deriv (fun l ↦ 4 * w * l ^ 2 / (3 * π * r ^ 5 * d ^ 2)) l / aF = 2 := by
  subst eaF
  have hder : HasDerivAt (fun l ↦ 4 * w * l ^ 2 / (3 * π * r ^ 5 * d ^ 2)) _ l :=
    (((hasDerivAt_id' _).fun_pow 2).const_mul (4 * w)).div_const (3 * π * r ^ 5 * d ^ 2)
  rw [hder.deriv]
  field_simp
  ring

/-- At fixed g, a and d2, the second layer's threshold thickness LF = 3s·d2·√(a/(2g³)) has logarithmic derivative ∂ln LF/∂ln s = 1 with respect to the interface energy. -/
theorem second_threshold_log_sensitivity_to_interface_energy_eq_one (g a s d2 LF : ℝ) (hg : 0 < g) (ha : 0 < a) (hs : 0 < s) (hd2 : 0 < d2)
    (eLF : LF = 3 * s * d2 * √(a / (2 * g ^ 3))) :
    s * deriv (fun s ↦ 3 * s * d2 * √(a / (2 * g ^ 3))) s / LF = 1 := by
  subst eLF
  have hder : HasDerivAt (fun s ↦ 3 * s * d2 * √(a / (2 * g ^ 3))) _ s :=
    (((hasDerivAt_id' _).const_mul 3).mul_const d2).mul_const (√(a / (2 * g ^ 3)))
  rw [hder.deriv]
  field_simp

end NucleationOfASilicideInA
